import Mathlib

/-!
# Beat frequencies between trench and mask reflections during etching

While a trench is etched through a mask, light reflected from the trench bottom interferes with light reflected from the mask. The light has vacuum wavelength wl and falls at normal incidence through gas of index 1. Heights are measured from the fixed interface between mask and substrate. At time tt the mask has thickness hh − vM·tt, and the trench bottom lies vE·tt below the interface. Thus hh is the initial mask thickness, vM the constant speed at which the mask top recedes, and vE the constant speed of the trench bottom relative to the interface. In the second theorem the mask is transparent with real refractive index nn. Constant phase shifts on reflection are left out of the phases. A beat frequency is the time derivative of the phase difference divided by 2π, and it carries a sign.
-/

open Real

namespace BeatFrequenciesBetweenTrenchAndMask

/-- The phase difference between light reflected from the trench bottom and from the mask top, 4π/wl times the step height between them, changes at the signed frequency 2(vE − vM)/wl. -/
theorem trench_mask_top_beat_frequency (vE vM wl hh tt : ℝ) (hvE : 0 < vE) (hvM : 0 < vM) (hwl : 0 < wl) (hhh : 0 < hh)
    (htt : 0 < tt) :
    deriv (fun tt ↦ 2 * (2 * π / wl) * (hh - vM * tt + vE * tt)) tt / (2 * π) = 2 * (vE - vM) / wl := by
  have hder : HasDerivAt (fun tt ↦ 2 * (2 * π / wl) * (hh - vM * tt + vE * tt)) _ tt :=
    ((((hasDerivAt_id' _).const_mul vM).const_sub hh).fun_add ((hasDerivAt_id' _).const_mul vE)).const_mul (2 * (2 * π / wl))
  rw [hder.deriv]
  field_simp
  ring

/-- The phase difference between light reflected from the trench bottom and light reflected once from the interface beneath the transparent mask changes at the frequency 2(vE + (nn − 1)vM)/wl. -/
theorem trench_buried_interface_beat_frequency (vE vM wl hh tt nn : ℝ) (hvE : 0 < vE) (hvM : 0 < vM) (hwl : 0 < wl) (hhh : 0 < hh)
    (htt : 0 < tt) (hnn : 0 < nn) :
    deriv (fun tt ↦ 2 * (2 * π / wl) * (hh - vM * tt + vE * tt - nn * (hh - vM * tt))) tt / (2 * π) = 2 * (vE + (nn - 1) * vM) / wl := by
  have hder : HasDerivAt (fun tt ↦ 2 * (2 * π / wl) * (hh - vM * tt + vE * tt - nn * (hh - vM * tt))) _ tt :=
    (((((hasDerivAt_id' _).const_mul vM).const_sub hh).fun_add ((hasDerivAt_id' _).const_mul vE)).fun_sub ((((hasDerivAt_id' _).const_mul vM).const_sub hh).const_mul nn)).const_mul (2 * (2 * π / wl))
  rw [hder.deriv]
  field_simp
  ring

end BeatFrequenciesBetweenTrenchAndMask
